import Mathlib

/-!
# Site blocking by HCl during an HfCl₄ pulse: blocking fraction and mass deficit

In a saturated HfCl₄ pulse on a hydroxylated surface, each Hf binds to s OH sites and releases s HCl molecules. A fraction b of this HCl readsorbs intact, each molecule irreversibly blocking one free site; the rest escapes. Nothing else consumes or creates sites, Hf does not desorb, and the pulse uses up all free sites.

Per Hf, the surface thus loses s(1 + b) sites and the gas receives s(1 − b) HCl molecules. The Hf uptake is 1/(1 + b) times that of the same surface without readsorption, a relative loss of b/(1 + b).

With mP the mass of one HfCl₄ molecule and mH the mass of one HCl molecule, the mass gained per Hf is mP − s(1 − b)·mH, or mP − s·mH without readsorption.
-/

open Real

namespace SiteBlockingByHclDuringAn

/-- With A = s(1 + b) the sites lost per Hf and E = s(1 − b) the HCl molecules escaping per Hf, the ratio (A − E)/(A + E) equals the blocking fraction b, for positive s and b. -/
theorem blocking_fraction_from_sites_lost_and_hcl_escaped (b s : ℝ) (hb : 0 < b) (hs : 0 < s) (hne : s * (1 + b) + s * (1 - b) ≠ 0) :
    (s * (1 + b) - s * (1 - b)) / (s * (1 + b) + s * (1 - b)) = b := by
  field_simp
  ring

/-- For positive b, s, mP and mH with mP ≠ s·mH, the relative deficit in mass gain, 1 − [mP − s(1 − b)·mH]/[(1 + b)(mP − s·mH)], equals the relative Hf loss b/(1 + b) times the factor 1 − s·mH/(mP − s·mH). -/
theorem relative_mass_deficit_eq_hf_loss_times_mass_factor (b s mP mH : ℝ) (hb : 0 < b) (hs : 0 < s) (hmP : 0 < mP) (hmH : 0 < mH)
    (hne : (1 + b) * (mP - s * mH) ≠ 0) (hne1 : mP - s * mH ≠ 0) :
    1 - (mP - s * (1 - b) * mH) / ((1 + b) * (mP - s * mH)) = b / (1 + b) * (1 - s * mH / (mP - s * mH)) := by
  field_simp
  ring

end SiteBlockingByHclDuringAn
